import Mathlib

/-!
# Permanent imprint fraction of a Burgers polymer

A Burgers polymer film (small uniaxial strain, constant temperature, no inertia) comprises, in series, a spring of modulus k1, a Kelvin–Voigt element of modulus k2 and retardation time ta, and a free dashpot of viscosity et. Initially relaxed, it bears compressive stress sg for a time Ts, then is released. Time t counts from loading, tr from release.

The Kelvin–Voigt strain is e2load during pressing and e2rec afterwards; erec is the total strain after release. Js is the creep compliance at Ts. Of the end-of-hold strain sg·Js, the fraction fs is permanent, fis recovers instantly and fds recovers with delay. The factor lam scales both viscosities. In dimensionless form, x = Ts/ta, a = et/(k1·ta), b = et/(k2·ta), Dx = x + a + b(1 − exp(−x)), and fx = x/Dx is the permanent fraction. The closed-form strains are taken as given.
-/

open Real

namespace PermanentImprintFractionOfABurgers

/-- During the hold, the strain e2load = (sg/k2)(1 − exp(−t/ta)) satisfies the Kelvin–Voigt equation ta·d(e2load)/dt + e2load = sg/k2. -/
theorem hold_strain_solves_kelvin_voigt_equation (t ta k2 sg e2load : ℝ) (ht : 0 < t) (hta : 0 < ta) (hk2 : 0 < k2) (hsg : 0 < sg)
    (ee2load : e2load = sg / k2 * (1 - exp ((-t) / ta))) :
    ta * deriv (fun t ↦ sg / k2 * (1 - exp ((-t) / ta))) t + e2load = sg / k2 := by
  subst ee2load
  have hder : HasDerivAt (fun t ↦ sg / k2 * (1 - exp ((-t) / ta))) _ t :=
    (((hasDerivAt_id' _).fun_neg.div_const ta).exp.const_sub 1).const_mul (sg / k2)
  rw [hder.deriv]
  field_simp
  ring

/-- The creep compliance 1/k1 + (1 − exp(−t/ta))/k2 + t/et has the time derivative exp(−t/ta)/(k2·ta) + 1/et. -/
theorem creep_compliance_time_derivative (t ta k1 k2 et : ℝ) (ht : 0 < t) (hta : 0 < ta) (hk1 : 0 < k1) (hk2 : 0 < k2)
    (het : 0 < et) :
    deriv (fun t ↦ 1 / k1 + (1 - exp ((-t) / ta)) / k2 + t / et) t = exp ((-t) / ta) / (k2 * ta) + 1 / et := by
  have hder : HasDerivAt (fun t ↦ 1 / k1 + (1 - exp ((-t) / ta)) / k2 + t / et) _ t :=
    (((((hasDerivAt_id' _).fun_neg.div_const ta).exp.const_sub 1).div_const k2).const_add (1 / k1)).fun_add ((hasDerivAt_id' _).div_const et)
  rw [hder.deriv]
  ring

/-- After release, the strain e2rec = (sg/k2)(1 − exp(−Ts/ta))·exp(−tr/ta) satisfies the stress-free Kelvin–Voigt equation d(e2rec)/d(tr) = −e2rec/ta. -/
theorem recovery_strain_solves_unloaded_kelvin_voigt_equation (tr Ts ta k2 sg e2rec : ℝ) (htr : 0 < tr) (hTs : 0 < Ts) (hta : 0 < ta) (hk2 : 0 < k2)
    (hsg : 0 < sg) (ee2rec : e2rec = sg / k2 * (1 - exp ((-Ts) / ta)) * exp ((-tr) / ta)) :
    deriv (fun tr ↦ sg / k2 * (1 - exp ((-Ts) / ta)) * exp ((-tr) / ta)) tr = (-e2rec) / ta := by
  subst ee2rec
  have hder : HasDerivAt (fun tr ↦ sg / k2 * (1 - exp ((-Ts) / ta)) * exp ((-tr) / ta)) _ tr :=
    ((hasDerivAt_id' _).fun_neg.div_const ta).exp.const_mul (sg / k2 * (1 - exp ((-Ts) / ta)))
  rw [hder.deriv]
  ring

/-- The expression for the total strain after release, evaluated at tr = 0, equals the end-of-hold strain sg·Js minus the strain sg/k1 of the series spring. -/
theorem strain_drops_by_spring_strain_at_release (Ts ta k1 k2 et sg Js : ℝ) (hTs : 0 < Ts) (hta : 0 < ta) (hk1 : 0 < k1) (hk2 : 0 < k2)
    (het : 0 < et) (hsg : 0 < sg) (eJs : Js = 1 / k1 + (1 - exp ((-Ts) / ta)) / k2 + Ts / et) :
    sg * (Ts / et + (1 - exp ((-Ts) / ta)) * exp ((-0) / ta) / k2) = sg * Js - sg / k1 := by
  subst eJs
  simp
  ring

/-- The permanent fraction, the instantly recovered fraction and the fraction recovered with delay add up to one. -/
theorem permanent_and_recovered_fractions_sum_to_one (Ts ta k1 k2 et Js fds fis fs : ℝ) (hTs : 0 < Ts) (hta : 0 < ta) (hk1 : 0 < k1)
    (hk2 : 0 < k2) (het : 0 < et) (hne : k2 * Js ≠ 0) (hne1 : k1 * Js ≠ 0)
    (hne2 : 1 / k1 + (1 - exp ((-Ts) / ta)) / k2 + Ts / et ≠ 0)
    (eJs : Js = 1 / k1 + (1 - exp ((-Ts) / ta)) / k2 + Ts / et)
    (efds : fds = (1 - exp ((-Ts) / ta)) / (k2 * Js)) (efis : fis = 1 / (k1 * Js))
    (efs : fs = Ts / et / (1 / k1 + (1 - exp ((-Ts) / ta)) / k2 + Ts / et)) :
    fs + fis + fds = 1 := by
  subst efs efis efds eJs
  grind

/-- At a time tr after release, the ratio of the total strain to the end-of-hold strain is fs + fds·exp(−tr/ta). -/
theorem remaining_strain_fraction_after_release (tr Ts ta k1 k2 et sg Js erec fds fs : ℝ) (htr : 0 < tr) (hTs : 0 < Ts) (hta : 0 < ta)
    (hk1 : 0 < k1) (hk2 : 0 < k2) (het : 0 < et) (hsg : 0 < sg) (hne : k2 * Js ≠ 0)
    (hne1 : 1 / k1 + (1 - exp ((-Ts) / ta)) / k2 + Ts / et ≠ 0) (hne2 : sg * Js ≠ 0)
    (eJs : Js = 1 / k1 + (1 - exp ((-Ts) / ta)) / k2 + Ts / et)
    (eerec : erec = sg * (Ts / et + (1 - exp ((-Ts) / ta)) * exp ((-tr) / ta) / k2))
    (efds : fds = (1 - exp ((-Ts) / ta)) / (k2 * Js))
    (efs : fs = Ts / et / (1 / k1 + (1 - exp ((-Ts) / ta)) / k2 + Ts / et)) :
    erec / (sg * Js) = fs + fds * exp ((-tr) / ta) := by
  subst efs efds eerec eJs
  field_simp

/-- The permanent fraction fs equals x/(x + a + b(1 − exp(−x))) with x = Ts/ta, a = et/(k1·ta) and b = et/(k2·ta). -/
theorem permanent_fraction_dimensionless_form (Ts ta k1 k2 et fs : ℝ) (hTs : 0 < Ts) (hta : 0 < ta) (hk1 : 0 < k1) (hk2 : 0 < k2)
    (het : 0 < et) (hne : 1 / k1 + (1 - exp ((-Ts) / ta)) / k2 + Ts / et ≠ 0)
    (hne1 : Ts / ta + et / (k1 * ta) + et / (k2 * ta) * (1 - exp (-(Ts / ta))) ≠ 0)
    (efs : fs = Ts / et / (1 / k1 + (1 - exp ((-Ts) / ta)) / k2 + Ts / et)) :
    Ts / ta / (Ts / ta + et / (k1 * ta) + et / (k2 * ta) * (1 - exp (-(Ts / ta)))) = fs := by
  subst efs
  field_simp
  ring

/-- Multiplying both et and ta by lam at fixed moduli gives the same permanent fraction as dividing the hold time by lam. -/
theorem scaling_viscosities_equals_dividing_hold_time (Ts ta k1 k2 et lam : ℝ) (hTs : 0 < Ts) (hta : 0 < ta) (hk1 : 0 < k1) (hk2 : 0 < k2)
    (het : 0 < et) (hlam : 0 < lam)
    (hne : 1 / k1 + (1 - exp ((-Ts) / (lam * ta))) / k2 + Ts / (lam * et) ≠ 0)
    (hne1 : 1 / k1 + (1 - exp ((-(Ts / lam)) / ta)) / k2 + Ts / lam / et ≠ 0) :
    Ts / (lam * et) / (1 / k1 + (1 - exp ((-Ts) / (lam * ta))) / k2 + Ts / (lam * et)) = Ts / lam / et / (1 / k1 + (1 - exp ((-(Ts / lam)) / ta)) / k2 + Ts / lam / et) := by
  ring

/-- At fixed a and b, the derivative of the permanent fraction with respect to the dimensionless hold time x is (a + b(1 − (1 + x)·exp(−x)))/Dx². -/
theorem permanent_fraction_derivative_in_dimensionless_hold_time (x a b Dx : ℝ) (hx : 0 < x) (ha : 0 < a) (hb : 0 < b)
    (hne : x + a + b * (1 - exp (-x)) ≠ 0) (hne1 : Dx ^ 2 ≠ 0)
    (eDx : Dx = x + a + b * (1 - exp (-x))) :
    deriv (fun x ↦ x / (x + a + b * (1 - exp (-x)))) x = (a + b * (1 - (1 + x) * exp (-x))) / Dx ^ 2 := by
  subst eDx
  have hder : HasDerivAt (fun x ↦ x / (x + a + b * (1 - exp (-x)))) _ x :=
    (hasDerivAt_id' _).fun_div (((hasDerivAt_id' _).add_const a).fun_add (((hasDerivAt_id' _).fun_neg.exp.const_sub 1).const_mul b)) hne
  rw [hder.deriv]
  ring

/-- The product of the dimensionless hold time x and the recovered fraction 1 − fx equals x(a + b(1 − exp(−x)))/Dx. -/
theorem dimensionless_hold_time_times_recovered_fraction (x a b Dx fx : ℝ) (hx : 0 < x) (ha : 0 < a) (hb : 0 < b) (hne : Dx ≠ 0)
    (eDx : Dx = x + a + b * (1 - exp (-x))) (efx : fx = x / Dx) :
    x * (1 - fx) = x * (a + b * (1 - exp (-x))) / Dx := by
  subst efx eDx
  field_simp
  ring

/-- At fixed Ts, ta, k1 and et, the logarithmic derivative ∂ln(fs)/∂ln(k2) of the permanent fraction equals the fraction fds recovered with delay. -/
theorem log_sensitivity_to_retarded_modulus_is_delayed_fraction (Ts ta k1 k2 et Js fds fs : ℝ) (hTs : 0 < Ts) (hta : 0 < ta) (hk1 : 0 < k1)
    (hk2 : 0 < k2) (het : 0 < et) (hne : k2 * Js ≠ 0)
    (hne1 : 1 / k1 + (1 - exp ((-Ts) / ta)) / k2 + Ts / et ≠ 0) (hne2 : fs ≠ 0)
    (eJs : Js = 1 / k1 + (1 - exp ((-Ts) / ta)) / k2 + Ts / et)
    (efds : fds = (1 - exp ((-Ts) / ta)) / (k2 * Js))
    (efs : fs = Ts / et / (1 / k1 + (1 - exp ((-Ts) / ta)) / k2 + Ts / et)) :
    k2 * deriv (fun k2 ↦ Ts / et / (1 / k1 + (1 - exp ((-Ts) / ta)) / k2 + Ts / et)) k2 / fs = fds := by
  subst efs efds eJs
  have hder : HasDerivAt (fun k2 ↦ Ts / et / (1 / k1 + (1 - exp ((-Ts) / ta)) / k2 + Ts / et)) _ k2 :=
    (hasDerivAt_const _ (Ts / et)).fun_div ((((hasDerivAt_const _ (1 - exp ((-Ts) / ta))).fun_div (hasDerivAt_id' _) (by positivity)).const_add (1 / k1)).add_const (Ts / et)) hne1
  rw [hder.deriv]
  field_simp
  ring

/-- At fixed Ts, k1, k2 and et, the logarithmic derivative ∂ln(fs)/∂ln(ta) of the permanent fraction equals (Ts/ta)·exp(−Ts/ta)/(k2·Js). -/
theorem log_sensitivity_to_retardation_time (Ts ta k1 k2 et Js fs : ℝ) (hTs : 0 < Ts) (hta : 0 < ta) (hk1 : 0 < k1) (hk2 : 0 < k2)
    (het : 0 < et) (hne : 1 / k1 + (1 - exp ((-Ts) / ta)) / k2 + Ts / et ≠ 0) (hne1 : fs ≠ 0)
    (hne2 : k2 * Js ≠ 0) (eJs : Js = 1 / k1 + (1 - exp ((-Ts) / ta)) / k2 + Ts / et)
    (efs : fs = Ts / et / (1 / k1 + (1 - exp ((-Ts) / ta)) / k2 + Ts / et)) :
    ta * deriv (fun ta ↦ Ts / et / (1 / k1 + (1 - exp ((-Ts) / ta)) / k2 + Ts / et)) ta / fs = Ts / ta * exp ((-Ts) / ta) / (k2 * Js) := by
  subst efs eJs
  have hder : HasDerivAt (fun ta ↦ Ts / et / (1 / k1 + (1 - exp ((-Ts) / ta)) / k2 + Ts / et)) _ ta :=
    (hasDerivAt_const _ (Ts / et)).fun_div ((((((hasDerivAt_const _ (-Ts)).fun_div (hasDerivAt_id' _) (by positivity)).exp.const_sub 1).div_const k2).const_add (1 / k1)).add_const (Ts / et)) hne
  rw [hder.deriv]
  field_simp
  ring

end PermanentImprintFractionOfABurgers
